import Mathlib

/-!
# Steps towards the cubic logarithm of the two-loop self-energy in a hydrogen-like ion

An electron of mass m is bound in an ns level to an infinitely heavy point nucleus of charge number Z, with ħ = c = 1. Here a is the fine-structure constant α, x = Zα ≪ 1, and L = ln(1/x²). The premise is that the one-loop form factor F₁ − 1 = −a·q²·u/(3πm²), multiplied by the Coulomb potential −4πx/q², gives an effective potential treated in second order. Here q is the momentum transfer and u = ln(m/λ), with infrared cutoff λ.

The L³ shift comes from the term with one Coulomb interaction between free propagators −2m/k² and −2m/kp², where k and kp are the magnitudes of the intermediate momenta. Angular averaging of the inverse squared momentum transfer gives ln|(k + kp)/(k − kp)|/(2·k·kp). Relative to the two-loop term of order α²(Zα)⁵, this shift is proportional to x·L³. All variables are positive.
-/

open Real

namespace StepsTowardsTheCubicLogarithmOf

/-- The form-factor correction F₁ − 1 times the Coulomb potential −4πx/q² equals 4·a·x·u/(3m²): the factor q² cancels. -/
theorem form_factor_times_coulomb_is_contact_potential (a x m q u : ℝ) (ha : 0 < a) (hx : 0 < x) (hm : 0 < m) (hq : 0 < q) (hu : 0 < u) :
    (-a) * q ^ 2 * u / (3 * π * m ^ 2) * ((-4) * π * x / q ^ 2) = 4 * a * x * u / (3 * m ^ 2) := by
  field_simp

/-- The product of the radial measure 4πk²·4πkp²/(2π)⁶, the propagator factors 2m/k² and 2m/kp², the Coulomb numerator −4πx and the factor 1/(2·k·kp) from the angular average equals −2m²x/(π³·k·kp). -/
theorem one_coulomb_term_radial_prefactor (x m k kp : ℝ) (hx : 0 < x) (hm : 0 < m) (hk : 0 < k) (hkp : 0 < kp) :
    4 * π * k ^ 2 * (4 * π * kp ^ 2) / (2 * π) ^ 6 * (2 * m / k ^ 2) * ((-4) * π * x) * (2 * m / kp ^ 2) / (2 * k * kp) = (-2) * m ^ 2 * x / (π ^ 3 * k * kp) := by
  field_simp
  ring

/-- The prefactor −2m²x/π³ times π²/2 equals −m²x/π. Here π²/2 is the value, taken as given, of the integral of the angular kernel ln|(1 + t)/(1 − t)|/t over t = kp/k from 0 to ∞. -/
theorem prefactor_times_kernel_integral_value (x m : ℝ) (hx : 0 < x) (hm : 0 < m) :
    (-2) * m ^ 2 * x / π ^ 3 * (π ^ 2 / 2) = (-m ^ 2) * x / π := by
  field_simp

/-- For x = Zα > 0, the derivative of x·L³ with respect to x is L²·(L − 6), where L = ln(1/x²). -/
theorem deriv_z_alpha_times_log_cubed (x : ℝ) (hx : 0 < x) :
    deriv (fun x ↦ x * (log (1 / x ^ 2)) ^ 3) x = (log (1 / x ^ 2)) ^ 2 * (log (1 / x ^ 2) - 6) := by
  have hder : HasDerivAt (fun x ↦ x * (log (1 / x ^ 2)) ^ 3) _ x :=
    (hasDerivAt_id' _).fun_mul ((((hasDerivAt_const _ 1).fun_div ((hasDerivAt_id' _).fun_pow 2) (by positivity)).log (by positivity)).fun_pow 3)
  rw [hder.deriv]
  field_simp
  ring

end StepsTowardsTheCubicLogarithmOf
